import Mathlib

/-!
# The fluorine emission jump when the monitor dissociates the gas

A steady, well-mixed chamber with constant F supply etches silicon nitride, whose area falls from A₀ to zero. At F density n, pumping removes Sn atoms per unit time, wall recombination to F₂ removes Wn, and etching to SiF₄ removes kAn. All gases share the pumping speed S, and L = S + W. The initial loading is z = kA₀/L; the F density rises by the factor R = 1 + z.

A downstream monitor plasma dissociates fixed fractions p₂ of F₂ (into 2 F) and p₄ of SiF₄ (into SiF₃ + F). Its signal is proportional to its internal F density. With ep denoting ε = p₄L/(4(S + p₂W)), the signal jump (final over initial signal), written Jf, is J = (1 + z)/(1 + εz). The theorems take this expression as given.
-/

open Real

namespace TheFluorineEmissionJumpWhenThe

/-- For positive ε and loading z, the ratio of the signal jump J to the density jump 1 + z is exactly 1 − εz + (εz)²/(1 + εz). -/
theorem signal_jump_over_density_jump_eq_first_order_plus_remainder (ep z Jf : ℝ) (hep : 0 < ep) (hz : 0 < z) (eJf : Jf = (1 + z) / (1 + ep * z)) :
    Jf / (1 + z) = 1 - ep * z + (ep * z) ^ 2 / (1 + ep * z) := by
  subst eJf
  field_simp
  ring

/-- At fixed positive loading z, the derivative of the signal jump (1 + z)/(1 + εz) with respect to ε at ε = 0, divided by the density jump 1 + z, equals −z. -/
theorem relative_slope_of_signal_jump_at_zero_epsilon_eq_neg_loading (z : ℝ) (hz : 0 < z) (hne : 1 + 0 * z ≠ 0) :
    deriv (fun ep ↦ (1 + z) / (1 + ep * z)) 0 / (1 + z) = -z := by
  have hder : HasDerivAt (fun ep ↦ (1 + z) / (1 + ep * z)) _ 0 :=
    (hasDerivAt_const _ (1 + z)).fun_div (((hasDerivAt_id' _).mul_const z).const_add 1) (by positivity)
  rw [hder.deriv]
  field_simp
  ring

end TheFluorineEmissionJumpWhenThe
